import Mathlib

/-!
# Failure probability of a toggled bit from wrong-record counts

Voltage pulses should each reverse the bit of a magnetic tunnel junction. Each fails with probability fp, independently and equally for both states. Preparation and read-out together invert the record independently with a fixed probability r. Give a pulse the sign +1 if it toggles and −1 if it fails; the mean sign is fl = 1 − 2·fp. With fa = 1 − 2r, the contrast after N pulses (one minus twice the probability of a wrong record) is fa·fl^N.

u0 and u1 are the measured fractions of wrong records after zero pulses and one pulse. They give the estimate (u1 − u0)/(1 − 2·u0) of the failure probability.

To test independence, two successive pulses keep their failure probability fp, but their signs may have covariance fk. Both then fail with probability fp² + fk/4, both toggle with probability (1 − fp)² + fk/4, and each mixed outcome has probability fp(1 − fp) − fk/4.
-/

open Real

namespace FailureProbabilityOfAToggledBit

/-- For positive wrong-record fractions with 1 − 2·u0 ≠ 0, the derivative of the estimated failure probability (u1 − u0)/(1 − 2·u0) with respect to the zero-pulse fraction u0 is −(1 − 2·u1)/(1 − 2·u0)². -/
theorem failure_estimate_deriv_wrt_zero_pulse_fraction (u0 u1 : ℝ) (hu0 : 0 < u0) (hu1 : 0 < u1) (hne : 1 - 2 * u0 ≠ 0)
    (hne1 : (1 - 2 * u0) ^ 2 ≠ 0) :
    deriv (fun u0 ↦ (u1 - u0) / (1 - 2 * u0)) u0 = (-(1 - 2 * u1)) / (1 - 2 * u0) ^ 2 := by
  have hder : HasDerivAt (fun u0 ↦ (u1 - u0) / (1 - 2 * u0)) _ u0 :=
    ((hasDerivAt_id' _).const_sub u1).fun_div (((hasDerivAt_id' _).const_mul 2).const_sub 1) hne
  rw [hder.deriv]
  ring

/-- For positive fa and fl, the derivative of the three-pulse contrast fa·fl³ with respect to the mean sign fl, at fixed fa, is 3·fa·fl². -/
theorem three_pulse_contrast_deriv_wrt_mean_sign (fl fa : ℝ) (hfl : 0 < fl) (hfa : 0 < fa) :
    deriv (fun fl ↦ fa * fl ^ 3) fl = fa * 3 * fl ^ 2 := by
  have hder : HasDerivAt (fun fl ↦ fa * fl ^ 3) _ fl :=
    ((hasDerivAt_id' _).fun_pow 3).const_mul fa
  rw [hder.deriv]
  ring

/-- For positive fp and fk, the probabilities that both pulses fail and that both toggle, added together, minus the probabilities of the two mixed outcomes, equal (1 − 2·fp)² + fk. This signed sum is the mean product of the two pulse signs. -/
theorem mean_sign_product_of_two_correlated_pulses (fp fk : ℝ) (hfp : 0 < fp) (hfk : 0 < fk) :
    fp ^ 2 + fk / 4 + ((1 - fp) ^ 2 + fk / 4) - 2 * (fp * (1 - fp) - fk / 4) = (1 - 2 * fp) ^ 2 + fk := by
  ring

end FailureProbabilityOfAToggledBit
